import Mathlib

/-!
# Flux error of a time-to-threshold pixel: choice of numerator and tolerance condition

A pixel collects Poisson-distributed photoelectrons at constant rate lam (the flux) and reports the time T of the N-th arrival. Write n = N − 2 > 0. The flux estimator cc/T, with constant numerator cc, has mean cc·lam/(n + 1) and second moment cc²·lam²/((n + 1)n).

Now let independent Poisson dark electrons of known rate dd count toward the threshold, and let the time stamp be late by δ, with 0 ≤ δ ≤ τ. For N > 4, define the rate rr = √((N − 3)(N − 4)/(N − 1))/τ. The estimator (N − 1)/(T + δ) − dd has relative rms error at most ε₀(1 + dd/lam)(1 + (lam + dd)/rr), where ε₀ = 1/√(N − 2). For a tolerance kk > 0, this bound is at most (1 + kk)ε₀ under the tolerance condition (lam + dd)(rr + lam + dd) ≤ (1 + kk)·lam·rr. The moments and the bound are taken as given.
-/

open Real

namespace FluxErrorOfATimeTo

/-- The relative mean-square error of the estimator cc/T, given by cc²/((n + 1)n) − 2cc/(n + 1) + 1, equals 1/(n + 1) + (cc − n)²/((n + 1)n). -/
theorem relative_mean_square_error_completed_square (n cc : ℝ) (hn : 0 < n) (hcc : 0 < cc) :
    cc ^ 2 / ((n + 1) * n) - 2 * cc / (n + 1) + 1 = 1 / (n + 1) + (cc - n) ^ 2 / ((n + 1) * n) := by
  field_simp
  ring

/-- The left side of the tolerance condition minus its right side equals lam² − (kk·rr − 2dd)·lam + dd(rr + dd), a quadratic in the flux lam. -/
theorem tolerance_condition_as_quadratic_in_flux (lam kk rr dd : ℝ) (hlam : 0 < lam) (hkk : 0 < kk) (hrr : 0 < rr) (hdd : 0 < dd) :
    (lam + dd) * (rr + lam + dd) - (1 + kk) * lam * rr = lam ^ 2 - (kk * rr - 2 * dd) * lam + dd * (rr + dd) := by
  ring

/-- The discriminant (kk·rr − 2dd)² − 4dd(rr + dd) of the tolerance condition's quadratic in the flux factors as rr(kk²·rr − 4(1 + kk)dd). -/
theorem discriminant_of_tolerance_quadratic (kk rr dd : ℝ) (hkk : 0 < kk) (hrr : 0 < rr) (hdd : 0 < dd) :
    (kk * rr - 2 * dd) ^ 2 - 4 * dd * (rr + dd) = rr * (kk ^ 2 * rr - 4 * (1 + kk) * dd) := by
  ring

end FluxErrorOfATimeTo
